import Mathlib

/-!
# Sensitivity of the low-bias tunnelling resistance to gap width and barrier height

Two identical free-electron metals with flat parallel facets of area A are separated by a gap of width s. In the gap the potential energy is constant and lies p above the Fermi level. For zero temperature, vanishing bias, a thick barrier and a transmission probability given by its exponential factor alone, the tunnelling resistance is taken as R = C · (s/√p) · exp(2sg√p). Here g = √(2m)/ħ, with m the free-electron mass, so g√p is the decay constant of the wave function in the gap at the Fermi level for normal incidence. The factor C = h²/(A e² √(2m)) depends on neither s nor p. The expression log s − log p / 2 + 2sg√p is therefore ln R without the additive constant ln C.
-/

open Real

namespace SensitivityOfTheLowBiasTunnelling

/-- The derivative of the logarithm of the resistance with respect to the gap width, at fixed barrier height, is twice the decay constant plus the reciprocal of the gap width. -/
theorem deriv_log_resistance_wrt_gap_width (s g p : ℝ) (hs : 0 < s) (hg : 0 < g) (hp : 0 < p) :
    deriv (fun s ↦ log s - log p / 2 + 2 * s * g * √p) s = 2 * g * √p + 1 / s := by
  have hder : HasDerivAt (fun s ↦ log s - log p / 2 + 2 * s * g * √p) _ s :=
    (((hasDerivAt_id' _).log (by positivity)).sub_const (log p / 2)).fun_add ((((hasDerivAt_id' _).const_mul 2).mul_const g).mul_const (√p))
  rw [hder.deriv]
  ring

/-- The derivative of the logarithm of the resistance with respect to the barrier height, at fixed gap width, is (2g√p · s − 1)/(2p), where g√p is the decay constant. -/
theorem deriv_log_resistance_wrt_barrier_height (s g p : ℝ) (hs : 0 < s) (hg : 0 < g) (hp : 0 < p) :
    deriv (fun p ↦ log s - log p / 2 + 2 * s * g * √p) p = (2 * g * √p * s - 1) / (2 * p) := by
  have hder : HasDerivAt (fun p ↦ log s - log p / 2 + 2 * s * g * √p) _ p :=
    ((((hasDerivAt_id' _).log (by positivity)).div_const 2).const_sub (log s)).fun_add (((hasDerivAt_id' _).sqrt (by positivity)).const_mul (2 * s * g))
  rw [hder.deriv]
  grind

end SensitivityOfTheLowBiasTunnelling
